import Mathlib

/-!
# Switching fields of an antiferroelectric-like film

A uniformly polarised film obeys E = aP − bP³ + cP⁵ with a, b, c > 0, where E is the field and P the polarisation. In units of P₀ = √(b/c) and E₀ = b^(5/2)·c^(−3/2), this reads e = αp − p³ + p⁵, with p = P/P₀, e = E/E₀ and α = ac/b².

The symbol s stands for √(9 − 20α) and is taken as positive, so α = (9 − s²)/20. The film switches forward at p = √((3 − s)/10) and back at p = √((3 + s)/10). The symbols gF and gB are the forward and back switching fields divided by E₀, each given by a closed formula in s as a premise.
-/

open Real

namespace SwitchingFieldsOfAnAntiferroelectricLike

/-- At the reduced polarisation √((3 − s)/10), the film's reduced field αp − p³ + p⁵ equals the forward switching field gF = (2/5)(2 + s)((3 − s)/10)^(3/2). -/
theorem reduced_field_at_forward_switching_point (s gF : ℝ) (hs : 0 < s) (egF : gF = 2 / 5 * (2 + s) * (√((3 - s) / 10)) ^ 3) :
    (9 - s ^ 2) / 20 * √((3 - s) / 10) - (√((3 - s) / 10)) ^ 3 + (√((3 - s) / 10)) ^ 5 = gF := by
  subst egF
  grind

/-- At the reduced polarisation √((3 + s)/10), the film's reduced field αp − p³ + p⁵ equals the back switching field gB = (2/5)(2 − s)((3 + s)/10)^(3/2). -/
theorem reduced_field_at_back_switching_point (s gB : ℝ) (hs : 0 < s) (egB : gB = 2 / 5 * (2 - s) * (√((3 + s) / 10)) ^ 3) :
    (9 - s ^ 2) / 20 * √((3 + s) / 10) - (√((3 + s) / 10)) ^ 3 + (√((3 + s) / 10)) ^ 5 = gB := by
  subst egB
  grind

end SwitchingFieldsOfAnAntiferroelectricLike
